import Mathlib

/-!
# Power relaxation and thermal noise of a spin Hall oscillator

A spin current drives one magnetisation mode of a ferromagnetic layer, modelled as circular precession about an axis. The power x is (1 − m)/2, where m is the component of the unit magnetisation along this axis. The mode amplitude, whose squared modulus is x, is damped at the rate g(1 + qx) and driven by the current at the rate zg(1 − x). Here g is the damping rate at zero power, q the coefficient of its relative change with x, and z the ratio of the current to its threshold value. Without noise, the power is lost at the net rate 2x[g(1 + qx) − zg(1 − x)].

The angular frequency of precession is ww + nn·x. The constant bl is 2MV/(γkT), with saturation magnetisation M, mode volume V, gyromagnetic ratio γ and thermal energy kT. The stored energy divided by kT is bl(ww·x + nn·x²/2).
-/

open Real

namespace PowerRelaxationAndThermalNoiseOf

/-- At the stationary power (z − 1)/(z + q), the derivative of the net power loss rate with respect to the power is 2g(z − 1). -/
theorem deriv_net_power_loss_at_stationary_power (z q g : ℝ) (hz : 0 < z) (hq : 0 < q) (hg : 0 < g) :
    deriv (fun x ↦ 2 * x * (g * (1 + q * x) - z * g * (1 - x))) ((z - 1) / (z + q)) = 2 * g * (z - 1) := by
  have hder : HasDerivAt (fun x ↦ 2 * x * (g * (1 + q * x) - z * g * (1 - x))) _ ((z - 1) / (z + q)) :=
    ((hasDerivAt_id' _).const_mul 2).fun_mul (((((hasDerivAt_id' _).const_mul q).const_add 1).const_mul g).fun_sub (((hasDerivAt_id' _).const_sub 1).const_mul (z * g)))
  rw [hder.deriv]
  field_simp
  ring

/-- With the current off, the damping term and the diffusion term of the probability flux cancel for the Boltzmann distribution of the stored energy. The diffusion coefficient here is the damping rate g(1 + qx) divided by bl times the precession frequency ww + nn·x. -/
theorem boltzmann_distribution_has_zero_probability_flux (x q g nn ww bl : ℝ) (hx : 0 < x) (hq : 0 < q) (hg : 0 < g) (hnn : 0 < nn) (hww : 0 < ww)
    (hbl : 0 < bl) :
    g * (1 + q * x) * exp ((-bl) * (ww * x + nn * x ^ 2 / 2)) + g * (1 + q * x) / (bl * (ww + nn * x)) * deriv (fun x ↦ exp ((-bl) * (ww * x + nn * x ^ 2 / 2))) x = 0 := by
  have hder : HasDerivAt (fun x ↦ exp ((-bl) * (ww * x + nn * x ^ 2 / 2))) _ x :=
    ((((hasDerivAt_id' _).const_mul ww).fun_add ((((hasDerivAt_id' _).fun_pow 2).const_mul nn).div_const 2)).const_mul (-bl)).exp
  rw [hder.deriv]
  field_simp
  ring

end PowerRelaxationAndThermalNoiseOf
